import Mathlib

/-!
# Thermal images at the interface between a pulsed layer and its substrate

A layer (medium 1) on a semi-infinite substrate (medium 2) receives an instantaneous, laterally uniform heat pulse at its insulated surface. Heat flows by Fourier's law with constant material properties, and the interface has no thermal resistance. The temperature rise is built from plane image sources.

Here p1, p2 are the effusivities and ka1, ka2 the diffusivities, so p1·√ka1 and p2·√ka2 are the conductivities. The reflection factor is Gs = (p1 − p2)/(p1 + p2). The variable z is the time since the pulse, and x is the position measured from the interface, positive into the substrate.

A source at x = −L and its image at x = L, with relative weight Gs, give the layer field [exp(−(L + x)²/(4·ka1·z)) + Gs·exp(−(L − x)²/(4·ka1·z))]/√z. The transmitted field in the substrate is (1 + Gs)·exp(−(L/√ka1 + x/√ka2)²/(4·z))/√z. Both omit the same constant factor.
-/

open Real

namespace ThermalImagesAtTheInterfaceBetween

/-- At the interface x = 0 and at any time z > 0, the temperature of a source plus its image equals that of the transmitted field. -/
theorem image_pair_temperature_continuous_at_interface (p1 p2 ka1 ka2 z L : ℝ) (hp1 : 0 < p1) (hp2 : 0 < p2) (hka1 : 0 < ka1) (hka2 : 0 < ka2)
    (hz : 0 < z) (hL : 0 < L) :
    (exp ((-(L + 0) ^ 2) / (4 * ka1 * z)) + (p1 - p2) / (p1 + p2) * exp ((-(L - 0) ^ 2) / (4 * ka1 * z))) / √z = (1 + (p1 - p2) / (p1 + p2)) * exp ((-(L / √ka1 + 0 / √ka2) ^ 2) / (4 * z)) / √z := by
  grind

/-- At the interface x = 0 and at any time z > 0, conductivity times temperature gradient is the same for the source plus its image in the layer as for the transmitted field in the substrate. -/
theorem image_pair_heat_flux_continuous_at_interface (p1 p2 ka1 ka2 z L : ℝ) (hp1 : 0 < p1) (hp2 : 0 < p2) (hka1 : 0 < ka1) (hka2 : 0 < ka2)
    (hz : 0 < z) (hL : 0 < L) :
    p1 * √ka1 * deriv (fun x ↦ (exp ((-(L + x) ^ 2) / (4 * ka1 * z)) + (p1 - p2) / (p1 + p2) * exp ((-(L - x) ^ 2) / (4 * ka1 * z))) / √z) 0 = p2 * √ka2 * deriv (fun x ↦ (1 + (p1 - p2) / (p1 + p2)) * exp ((-(L / √ka1 + x / √ka2) ^ 2) / (4 * z)) / √z) 0 := by
  have hder1 : HasDerivAt (fun x ↦ (exp ((-(L + x) ^ 2) / (4 * ka1 * z)) + (p1 - p2) / (p1 + p2) * exp ((-(L - x) ^ 2) / (4 * ka1 * z))) / √z) _ 0 :=
    (((((hasDerivAt_id' _).const_add L).fun_pow 2).fun_neg.div_const (4 * ka1 * z)).exp.fun_add (((((hasDerivAt_id' _).const_sub L).fun_pow 2).fun_neg.div_const (4 * ka1 * z)).exp.const_mul ((p1 - p2) / (p1 + p2)))).div_const (√z)
  have hder2 : HasDerivAt (fun x ↦ (1 + (p1 - p2) / (p1 + p2)) * exp ((-(L / √ka1 + x / √ka2) ^ 2) / (4 * z)) / √z) _ 0 :=
    ((((((hasDerivAt_id' _).div_const (√ka2)).const_add (L / √ka1)).fun_pow 2).fun_neg.div_const (4 * z)).exp.const_mul (1 + (p1 - p2) / (p1 + p2))).div_const (√z)
  rw [hder1.deriv, hder2.deriv]
  grind

/-- For the reflection factor Gs, the quotient (1 + Gs)/(1 − Gs) equals p1/p2, the ratio of the layer's effusivity to the substrate's. -/
theorem effusivity_ratio_from_reflection_factor (p1 p2 Gs : ℝ) (hp1 : 0 < p1) (hp2 : 0 < p2) (hne : 1 - Gs ≠ 0)
    (eGs : Gs = (p1 - p2) / (p1 + p2)) :
    (1 + Gs) / (1 - Gs) = p1 / p2 := by
  subst eGs
  grind

end ThermalImagesAtTheInterfaceBetween
